import Mathlib

/-!
# Gauss's continued fraction and the depolarization factor of a prolate spheroid

Gauss's continued fraction 1/(1−k₁z/(1−k₂z/(1−…))) represents the hypergeometric ratio F(a,b+1;c+1;z)/F(a,b;c;z), with k₂ₙ₊₁ = (a+n)(c−b+n)/((c+2n)(c+2n+1)) and k₂ₙ = (b+n)(c−a+n)/((c+2n−1)(c+2n)). Since kⱼ → 1/4, its recurrence has the limiting characteristic equation zλ²/4−λ+1 = 0.

Here s = √(1−z) and the index n are taken real and positive. The variable v > 0 replaces t in Euler's integral for F(a+n,b+n;c+2n;z) through t = v/(s+v). Raising n by one multiplies the integrand, with the power of s included, by h(v) = (v/s)/((1+v/s)(1+sv)).

For a prolate spheroid of eccentricity e, x denotes z = e². Its depolarization factor is L = ((1−x)/x)(artanh(e)/e−1), and artanh(e)/e is the fraction with a = c = 1/2, b = 0. Cutting the fraction after k₁ = 1/3 or k₂ = 4/15 gives the approximants L₁ and L₂.
-/

open Real

namespace GaussSContinuedFractionAndThe

/-- For s > 0 and z = 1 − s², the number λ = 2/(1 + s) solves the limiting characteristic equation zλ²/4 + 1 = λ. -/
theorem two_div_one_add_s_is_characteristic_root (s : ℝ) (hs : 0 < s) :
    (1 - s ^ 2) / 4 * (2 / (1 + s)) ^ 2 + 1 = 2 / (1 + s) := by
  field_simp
  ring

/-- For s > 0, s ≠ 1 and z = 1 − s², the number λ = 2/(1 − s) solves the limiting characteristic equation zλ²/4 + 1 = λ. -/
theorem two_div_one_sub_s_is_characteristic_root (s : ℝ) (hs : 0 < s) (hne : 1 - s ≠ 0) :
    (1 - s ^ 2) / 4 * (2 / (1 - s)) ^ 2 + 1 = 2 / (1 - s) := by
  field_simp
  ring

/-- For positive v and s, the factor h(v) of the Euler integrand equals 1/(s[(s + 1/s) + (v + 1/v)]). -/
theorem euler_integrand_factor_symmetric_form (v s : ℝ) (hv : 0 < v) (hs : 0 < s) :
    v / s / ((1 + v / s) * (1 + s * v)) = 1 / (s * (s + 1 / s + (v + 1 / v))) := by
  field_simp
  ring

/-- For s > 0, the denominator s[(s + 1/s) + (v + 1/v)] of h(v), evaluated at v = 1, equals (1 + s)². -/
theorem euler_integrand_factor_denominator_at_one (s : ℝ) (hs : 0 < s) :
    s * (s + 1 / s + 2) = (1 + s) ^ 2 := by
  field_simp
  ring

/-- For a = c = 1/2, b = 0 and n > 0, the coefficient kⱼ of Gauss's fraction with j = 2n + 1 equals j²/(4j² − 1). -/
theorem spheroid_odd_coefficient_formula (n : ℝ) (hn : 0 < n) (hne : 4 * (2 * n + 1) ^ 2 - 1 ≠ 0) :
    (1 / 2 + n) * (1 / 2 + n) / ((1 / 2 + 2 * n) * (1 / 2 + 2 * n + 1)) = (2 * n + 1) ^ 2 / (4 * (2 * n + 1) ^ 2 - 1) := by
  grind

/-- For a = c = 1/2, b = 0 and n > 0, the coefficient kⱼ of Gauss's fraction with j = 2n equals j²/(4j² − 1), provided the denominators are nonzero. -/
theorem spheroid_even_coefficient_formula (n : ℝ) (hn : 0 < n) (hne : (1 / 2 + 2 * n - 1) * (1 / 2 + 2 * n) ≠ 0)
    (hne1 : 4 * (2 * n) ^ 2 - 1 ≠ 0) :
    n * n / ((1 / 2 + 2 * n - 1) * (1 / 2 + 2 * n)) = (2 * n) ^ 2 / (4 * (2 * n) ^ 2 - 1) := by
  grind

/-- Cutting the fraction after k₁ = 1/3 gives the approximant L₁ = (1 − x)/(3 − x) of the depolarization factor, for squared eccentricity x > 0 and nonzero denominators. -/
theorem first_depolarization_approximant (x : ℝ) (hx : 0 < x) (hne : 1 - x / 3 ≠ 0) (hne1 : 3 - x ≠ 0) :
    (1 - x) / x * (1 / (1 - x / 3) - 1) = (1 - x) / (3 - x) := by
  field_simp
  ring

/-- Cutting the fraction after k₂ = 4/15 gives the approximant L₂ = 5(1 − x)/(15 − 9x) of the depolarization factor, for squared eccentricity x > 0 and nonzero denominators. -/
theorem second_depolarization_approximant (x : ℝ) (hx : 0 < x) (hne : 1 - x / 3 / (1 - 4 * x / 15) ≠ 0) (hne1 : 1 - 4 * x / 15 ≠ 0)
    (hne2 : 15 - 9 * x ≠ 0) :
    (1 - x) / x * (1 / (1 - x / 3 / (1 - 4 * x / 15)) - 1) = 5 * (1 - x) / (15 - 9 * x) := by
  grind

end GaussSContinuedFractionAndThe
